import Mathlib

/-!
# Lifetime bias from missed recovery in transistor ageing measurements

Under constant stress, the threshold-voltage shift of a transistor grows with stress time t as D = C tᵖ, with C > 0 and exponent p > 0. Every reading misses the same amount d, lost to recovery. The true lifetime τ ends when D reaches a limit D₁. The projected lifetime τₐ ends when the tangent to the log-log curve of the readings, taken at time t₀, reaches D₁.

With D₀ = D(t₀) and 0 < d < D₀ < D₁, define L = ln(D₁/D₀), the ratio of true shift to reading w = D₀/(D₀ − d), and the lost fraction r = d/D₀, so that w = 1/(1 − r). The tangent has slope pw. The theorems take as given the resulting bias B = ln(τₐ/τ) = (L + ln w)/(pw) − L/p. In Lean, log is the natural logarithm.
-/

open Real

namespace LifetimeBiasFromMissedRecoveryIn

/-- The bias (L + ln w)/(pw) − L/p is the sum of the level error (ln w)/p, due to the low starting reading, and the slope error −(L + ln w)(1 − 1/w)/p, due to the apparent exponent pw. -/
theorem bias_eq_level_error_add_slope_error (p L w : ℝ) (hp : 0 < p) (hL : 0 < L) (hw : 0 < w) :
    (L + log w) / (p * w) - L / p = (log w - (L + log w) * (1 - 1 / w)) / p := by
  ring

/-- With w = 1/(1 − r), the scaled bias pB = (L + ln w)/w − L equals −(1 − r) ln(1 − r) − rL. -/
theorem scaled_bias_in_terms_of_lost_fraction (L r : ℝ) (hL : 0 < L) (hr : 0 < r) (hne : 1 / (1 - r) ≠ 0) (hne1 : 1 - r ≠ 0) :
    (L + log (1 / (1 - r))) / (1 / (1 - r)) - L = (-(1 - r)) * log (1 - r) - r * L := by
  simp
  ring

/-- At fixed L, the derivative of the scaled bias pB = (1 − r)(L − ln(1 − r)) − L with respect to the lost fraction r equals 1 − L at r = 0. -/
theorem deriv_scaled_bias_at_zero_loss (L : ℝ) (hL : 0 < L) :
    deriv (fun r ↦ (1 - r) * (L - log (1 - r)) - L) 0 = 1 - L := by
  have hder : HasDerivAt (fun r ↦ (1 - r) * (L - log (1 - r)) - L) _ 0 :=
    (((hasDerivAt_id' _).const_sub 1).fun_mul ((((hasDerivAt_id' _).const_sub 1).log (by positivity)).const_sub L)).sub_const L
  rw [hder.deriv]
  simp
  ring

end LifetimeBiasFromMissedRecoveryIn
